import Mathlib

/-!
# Photodetachment from a filled p shell: angular distribution from s and d waves

Linearly polarised light detaches an electron from the filled p shell of an anion, in the electric dipole approximation and without spin–orbit splitting. The electron leaves in s and d waves, with radial dipole integrals rs and rd, both taken as positive. Their ratio rd/rs is x, and u is the cosine of the angle between the electron's momentum and the polarisation axis. The d-wave phase shift minus the s-wave phase shift is d; for a free electron it is 0, which is the 0 in cos 0 and sin 0. Intensities are squared amplitudes summed over the three p orbitals, in units of (4π·N·rs)², where N is the normalisation factor of the orbitals. The anisotropy parameter β is defined by an angular distribution proportional to 1 + β·P₂(u), with P₂ the second Legendre polynomial.
-/

open Real

namespace PhotodetachmentFromAFilledPShell

/-- For a free electron, the squared amplitudes from the three p orbitals add up to ((1 + x)² + 3x(x − 2)u²)/9. -/
theorem sum_sq_amplitudes_free_electron (x u : ℝ) (hx : 0 < x) :
    ((1 + x * cos 0) / 3 - x * cos 0 * u ^ 2) ^ 2 + (x * sin 0 * (1 / 3 - u ^ 2)) ^ 2 + x ^ 2 * u ^ 2 * (1 - u ^ 2) = ((1 + x) ^ 2 + 3 * x * (x - 2) * u ^ 2) / 9 := by
  simp
  ring

/-- Along the polarisation axis, where u² = 1, nine times the free-electron intensity equals (1 − 2x)². -/
theorem nine_mul_intensity_along_polarisation (x : ℝ) (hx : 0 < x) :
    (1 + x) ^ 2 + 3 * x * (x - 2) = (1 - 2 * x) ^ 2 := by
  ring

/-- For a p shell (l = 1), the Cooper–Zare expression for β simplifies to (2rd² − 4·rs·rd·cos d)/(rs² + 2rd²). -/
theorem cooper_zare_beta_p_shell (rs rd d : ℝ) (hrs : 0 < rs) (hrd : 0 < rd) :
    (1 * (1 - 1) * rs ^ 2 + (1 + 1) * (1 + 2) * rd ^ 2 - 6 * 1 * (1 + 1) * rs * rd * cos d) / ((2 * 1 + 1) * (1 * rs ^ 2 + (1 + 1) * rd ^ 2)) = (2 * rd ^ 2 - 4 * rs * rd * cos d) / (rs ^ 2 + 2 * rd ^ 2) := by
  field_simp
  ring

end PhotodetachmentFromAFilledPShell
